import Mathlib

/-!
# Capacitive discharge through the on branch of a Si–Te selector

A Si–Te selector is connected through a cable represented by a lumped capacitance C. Inductance is set to zero, and the source supplies no current during the discharge. At time zero the selector switches instantaneously at the threshold voltage V_th to the on branch V = V_h + I·R_on, with holding voltage V_h, on-resistance R_on > 0 and V_th > V_h > 0. Current into the selector is positive, so I = −C·dV/dt.

In the theorems, b is the holding voltage V_h, d is the voltage difference V_th − V_h, r is the on-resistance R_on, k is the capacitance C, and t is the time since switching; all are taken positive. The selector voltage vt and current cur are given by the expressions vt = b + d·exp(−t/(r·k)) and cur = (d/r)·exp(−t/(r·k)).
-/

open Real

namespace CapacitiveDischargeThroughTheOnBranch

/-- For t > 0, −C times the time derivative of the voltage V_h + (V_th − V_h)·exp(−t/(R_on·C)) equals the current ((V_th − V_h)/R_on)·exp(−t/(R_on·C)). -/
theorem current_eq_neg_capacitance_mul_voltage_deriv (b d r k t cur : ℝ) (hb : 0 < b) (hd : 0 < d) (hr : 0 < r) (hk : 0 < k) (ht : 0 < t)
    (ecur : cur = d / r * exp ((-t) / (r * k))) :
    (-k) * deriv (fun t ↦ b + d * exp ((-t) / (r * k))) t = cur := by
  subst ecur
  have hder : HasDerivAt (fun t ↦ b + d * exp ((-t) / (r * k))) _ t :=
    (((hasDerivAt_id' _).fun_neg.div_const (r * k)).exp.const_mul d).const_add b
  rw [hder.deriv]
  field_simp

/-- For t > 0, the exponential expressions for the voltage and the current satisfy the on-branch relation V = V_h + R_on·I. -/
theorem voltage_and_current_lie_on_on_branch (b d r k t cur vt : ℝ) (hb : 0 < b) (hd : 0 < d) (hr : 0 < r) (hk : 0 < k) (ht : 0 < t)
    (ecur : cur = d / r * exp ((-t) / (r * k))) (evt : vt = b + d * exp ((-t) / (r * k))) :
    vt = b + r * cur := by
  subst evt ecur
  field_simp

/-- At t = 0, the exponential expression for the current equals (V_th − V_h)/R_on. -/
theorem initial_current_eq_voltage_difference_div_on_resistance (d r k : ℝ) (hd : 0 < d) (hr : 0 < r) (hk : 0 < k) :
    d / r * exp ((-0) / (r * k)) = d / r := by
  norm_num

end CapacitiveDischargeThroughTheOnBranch
